import Mathlib

/-!
# Deep acceptors in a silicon diode: capacitance step, emission rate and level energy

An n⁺–p silicon diode has uniform shallow and deep acceptor densities ns and ms. Shallow acceptors are ionised throughout the depletion width ws, deep ones only from the junction to the crossing at depth ys; ls = ws − ys. Permittivity is es, elementary charge qs, total band bending (a voltage) psis. Per area, es/ws is the high-frequency capacitance and dCs the low-frequency excess. The crossing's relaxation time is t0 at fixed depletion edge, ts0 at fixed voltage.

Sx is the total and Nx the shallow acceptor density, sx the length ls·ms/(ns + ms), Dx the bending energy at the crossing times 2·es/qs².

Hole emission is taken as ∝ T² exp(−E/k_BT). y1, y3 are two values of k_BT; q1, q3 are the conductance-peak frequencies there times low- over high-frequency capacitance; Ef is the resulting E. In the last theorem, x is k_BT and q1 is E.
-/

open Real

namespace DeepAcceptorsInASiliconDiode

/-- With ls fixed, the derivative of the depletion charge per area with respect to the crossing depth, divided by that of the band bending, equals the high-frequency capacitance per area plus the step dCs. -/
theorem low_frequency_capacitance_eq_high_frequency_add_step (ns ms ls ys es qs ws dCs : ℝ) (hns : 0 < ns) (hms : 0 < ms) (hls : 0 < ls)
    (hys : 0 < ys) (hes : 0 < es) (hqs : 0 < qs)
    (hne : deriv (fun ys ↦ qs / (2 * es) * (ns * (ls + ys) ^ 2 + ms * ys ^ 2)) ys ≠ 0)
    (ews : ws = ls + ys) (edCs : dCs = es / ws * ms * ls / (ns * ws + ms * ys)) :
    deriv (fun ys ↦ qs * (ns * (ls + ys) + ms * ys)) ys / deriv (fun ys ↦ qs / (2 * es) * (ns * (ls + ys) ^ 2 + ms * ys ^ 2)) ys = es / ws + dCs := by
  subst edCs ews
  have hder1 : HasDerivAt (fun ys ↦ qs * (ns * (ls + ys) + ms * ys)) _ ys :=
    ((((hasDerivAt_id' _).const_add ls).const_mul ns).fun_add ((hasDerivAt_id' _).const_mul ms)).const_mul qs
  have hder2 : HasDerivAt (fun ys ↦ qs / (2 * es) * (ns * (ls + ys) ^ 2 + ms * ys ^ 2)) _ ys :=
    (((((hasDerivAt_id' _).const_add ls).fun_pow 2).const_mul ns).fun_add (((hasDerivAt_id' _).fun_pow 2).const_mul ms)).const_mul (qs / (2 * es))
  rw [hder1.deriv, hder2.deriv]
  field_simp
  ring

/-- The reciprocal high-frequency capacitance per area minus the reciprocal low-frequency one, times the permittivity, equals ls times the deep acceptors' share of the total acceptor density. -/
theorem reciprocal_capacitance_difference_eq_deep_fraction_mul_length (ns ms ls ys es ws dCs : ℝ) (hns : 0 < ns) (hms : 0 < ms) (hls : 0 < ls) (hys : 0 < ys)
    (hes : 0 < es) (ews : ws = ls + ys)
    (edCs : dCs = es / ws * ms * ls / (ns * ws + ms * ys)) :
    es * (ws / es - 1 / (es / ws + dCs)) = ms * ls / (ns + ms) := by
  subst edCs ews
  field_simp
  ring

/-- The total band bending is a term proportional to the total acceptor density and to the inverse square of the low-frequency capacitance, plus a term that depends on the two densities and ls but not on the crossing depth. -/
theorem band_bending_linear_in_inverse_square_capacitance (ns ms ls ys es qs ws dCs psis : ℝ) (hns : 0 < ns) (hms : 0 < ms) (hls : 0 < ls)
    (hys : 0 < ys) (hes : 0 < es) (hqs : 0 < qs) (ews : ws = ls + ys)
    (edCs : dCs = es / ws * ms * ls / (ns * ws + ms * ys))
    (epsis : psis = qs / (2 * es) * (ns * ws ^ 2 + ms * ys ^ 2)) :
    psis = qs / (2 * es) * ((ns + ms) * (es / (es / ws + dCs)) ^ 2 + ns * ms * ls ^ 2 / (ns + ms)) := by
  subst epsis edCs ews
  field_simp
  ring

/-- The crossing's relaxation rate at fixed voltage equals its rate at fixed depletion edge times the ratio of total to shallow acceptor density and the ratio of high- to low-frequency capacitance. -/
theorem fixed_voltage_relaxation_rate_from_capacitance_ratio (ns ms ls ys es t0 ws dCs ts0 : ℝ) (hns : 0 < ns) (hms : 0 < ms) (hls : 0 < ls)
    (hys : 0 < ys) (hes : 0 < es) (ht0 : 0 < t0) (ews : ws = ls + ys)
    (edCs : dCs = es / ws * ms * ls / (ns * ws + ms * ys))
    (ets0 : ts0 = t0 / (1 + ms * ys / (ns * ws))) :
    1 / ts0 = 1 / t0 * ((ns + ms) / ns) * (es / ws) / (es / ws + dCs) := by
  subst ets0 edCs ews
  field_simp
  ring

/-- With the total acceptor density and sx fixed, the logarithmic derivative of the bending at the crossing with respect to the shallow density is one plus twice the ratio of shallow to deep density. -/
theorem log_derivative_of_crossing_bending_wrt_shallow_density (Sx Nx sx Dx : ℝ) (hSx : 0 < Sx) (hNx : 0 < Nx) (hsx : 0 < sx) (hne : (Sx - Nx) ^ 2 ≠ 0)
    (hne1 : Dx ≠ 0) (hne2 : Sx - Nx ≠ 0) (eDx : Dx = Nx * sx ^ 2 * Sx ^ 2 / (Sx - Nx) ^ 2) :
    Nx * deriv (fun Nx ↦ Nx * sx ^ 2 * Sx ^ 2 / (Sx - Nx) ^ 2) Nx / Dx = 1 + 2 * Nx / (Sx - Nx) := by
  subst eDx
  have hder : HasDerivAt (fun Nx ↦ Nx * sx ^ 2 * Sx ^ 2 / (Sx - Nx) ^ 2) _ Nx :=
    (((hasDerivAt_id' _).mul_const (sx ^ 2)).mul_const (Sx ^ 2)).fun_div (((hasDerivAt_id' _).const_sub Sx).fun_pow 2) hne
  rw [hder.deriv]
  field_simp
  ring

/-- With the shallow density and sx fixed, the logarithmic derivative of the bending at the crossing with respect to the total acceptor density is minus twice the ratio of shallow to deep density. -/
theorem log_derivative_of_crossing_bending_wrt_total_density (Sx Nx sx Dx : ℝ) (hSx : 0 < Sx) (hNx : 0 < Nx) (hsx : 0 < sx) (hne : (Sx - Nx) ^ 2 ≠ 0)
    (hne1 : Dx ≠ 0) (hne2 : Sx - Nx ≠ 0) (eDx : Dx = Nx * sx ^ 2 * Sx ^ 2 / (Sx - Nx) ^ 2) :
    Sx * deriv (fun Sx ↦ Nx * sx ^ 2 * Sx ^ 2 / (Sx - Nx) ^ 2) Sx / Dx = (-2) * Nx / (Sx - Nx) := by
  subst eDx
  have hder : HasDerivAt (fun Sx ↦ Nx * sx ^ 2 * Sx ^ 2 / (Sx - Nx) ^ 2) _ Sx :=
    (((hasDerivAt_id' _).fun_pow 2).const_mul (Nx * sx ^ 2)).fun_div (((hasDerivAt_id' _).sub_const Nx).fun_pow 2) hne
  rw [hder.deriv]
  field_simp
  ring

/-- This gives the derivative of the level energy found from two temperatures with respect to the first thermal energy y1, with y3, q1 and q3 fixed. -/
theorem deriv_level_energy_wrt_first_thermal_energy (y1 y3 q1 q3 Ef : ℝ) (hy1 : 0 < y1) (hy3 : 0 < y3) (hq1 : 0 < q1) (hq3 : 0 < q3)
    (hne : 1 / y1 - 1 / y3 ≠ 0)
    (eEf : Ef = (log q3 - log q1 + 2 * log y1 - 2 * log y3) / (1 / y1 - 1 / y3)) :
    deriv (fun y1 ↦ (log q3 - log q1 + 2 * log y1 - 2 * log y3) / (1 / y1 - 1 / y3)) y1 = (Ef / y1 ^ 2 + 2 / y1) / (1 / y1 - 1 / y3) := by
  subst eEf
  have hder : HasDerivAt (fun y1 ↦ (log q3 - log q1 + 2 * log y1 - 2 * log y3) / (1 / y1 - 1 / y3)) _ y1 :=
    (((((hasDerivAt_id' _).log (by positivity)).const_mul 2).const_add (log q3 - log q1)).sub_const (2 * log y3)).fun_div (((hasDerivAt_const _ 1).fun_div (hasDerivAt_id' _) (by positivity)).sub_const (1 / y3)) hne
  rw [hder.deriv]
  grind

/-- This gives the derivative of the level energy found from two temperatures with respect to the second thermal energy y3, with y1, q1 and q3 fixed. -/
theorem deriv_level_energy_wrt_second_thermal_energy (y1 y3 q1 q3 Ef : ℝ) (hy1 : 0 < y1) (hy3 : 0 < y3) (hq1 : 0 < q1) (hq3 : 0 < q3)
    (hne : 1 / y1 - 1 / y3 ≠ 0)
    (eEf : Ef = (log q3 - log q1 + 2 * log y1 - 2 * log y3) / (1 / y1 - 1 / y3)) :
    deriv (fun y3 ↦ (log q3 - log q1 + 2 * log y1 - 2 * log y3) / (1 / y1 - 1 / y3)) y3 = (-(Ef / y3 ^ 2 + 2 / y3)) / (1 / y1 - 1 / y3) := by
  subst eEf
  have hder : HasDerivAt (fun y3 ↦ (log q3 - log q1 + 2 * log y1 - 2 * log y3) / (1 / y1 - 1 / y3)) _ y3 :=
    ((((hasDerivAt_id' _).log (by positivity)).const_mul 2).const_sub (log q3 - log q1 + 2 * log y1)).fun_div (((hasDerivAt_const _ 1).fun_div (hasDerivAt_id' _) (by positivity)).const_sub (1 / y1)) hne
  rw [hder.deriv]
  grind

/-- For an emission rate proportional to x² exp(−q1/x), the relative change per unit of thermal energy x is q1/x² + 2/x. -/
theorem relative_deriv_emission_rate_wrt_thermal_energy (x q1 : ℝ) (hx : 0 < x) (hq1 : 0 < q1) :
    deriv (fun x ↦ x ^ 2 * exp ((-q1) / x)) x / (x ^ 2 * exp ((-q1) / x)) = q1 / x ^ 2 + 2 / x := by
  have hder : HasDerivAt (fun x ↦ x ^ 2 * exp ((-q1) / x)) _ x :=
    ((hasDerivAt_id' _).fun_pow 2).fun_mul ((hasDerivAt_const _ (-q1)).fun_div (hasDerivAt_id' _) (by positivity)).exp
  rw [hder.deriv]
  field_simp
  ring

end DeepAcceptorsInASiliconDiode
